import Mathlib

/-!
# Valley populations and mobility in a six-valley model of diamond: two algebraic steps

Diamond is modelled by six equivalent parabolic valleys on the cubic axes, each Maxwellian at its own temperature Tₑ, with a common constant momentum relaxation time τ. A field along [100] acts on the longitudinal mass ma in the two axial valleys and on the transverse mass mb in the four transverse valleys. With ff the fraction of electrons in the axial valleys and q the elementary charge, the mean mobility is qτ[ff/ma + (1 − ff)/mb]. At low field ff = 1/3.

Phonons of energy ħω transfer electrons between valleys on different axes. With x = ε/kTₑ for kinetic energy ε, and y = ħω/kTₑ, the Maxwellian average of the absorption rate for a constant matrix element contains the integral of √(x(x + y))·exp(−x) over x ≥ 0. The variable t is defined by the substitution x = y(t − 1)/2.
-/

open Real

namespace ValleyPopulationsAndMobilityInA

/-- The mean mobility divided by its low-field value, with the common factor qτ cancelled, equals 3[ff + κ(1 − ff)]/(1 + 2κ), where κ = ma/mb is the ratio of longitudinal to transverse mass. -/
theorem mobility_ratio_from_axial_fraction_and_mass_ratio (ma mb ff : ℝ) (hma : 0 < ma) (hmb : 0 < mb) (hff : 0 < ff) :
    (ff / ma + (1 - ff) / mb) / ((1 / ma + 2 / mb) / 3) = 3 * (ff + ma / mb * (1 - ff)) / (1 + 2 * ma / mb) := by
  field_simp

/-- Under the substitution x = y(t − 1)/2, the radicand x(x + y) in the phonon absorption integral becomes (y/2)²(t² − 1). -/
theorem absorption_radicand_after_substitution (t y : ℝ) (ht : 0 < t) (hy : 0 < y) :
    y * (t - 1) / 2 * (y * (t - 1) / 2 + y) = (y / 2) ^ 2 * (t ^ 2 - 1) := by
  ring

end ValleyPopulationsAndMobilityInA
